import Mathlib

/-!
# Anderson model in Hartree–Fock theory: the double-counting term and the energy gain of a local moment

An orbital with repulsion Us = U > 0 and half-width Ds = Δ > 0 couples to a flat, infinitely wide band. It is treated in Hartree–Fock theory at zero temperature, at the symmetric point (level at −U/2 from the Fermi energy). The spin occupations are n↑,↓ = (1 ± m)/2, with moment ms = m. With x = πm/2, a self-consistent moment has 0 < x < π/2 and U = πΔ tan x / x.

The correct energy is the sum of occupied one-particle energies plus the double-counting term −U n↑n↓. The energy gain of the magnetic over the nonmagnetic solution is G = (Δ/π)(x tan x + 2 log cos x). Omitting that term gives the wrong gain G_w = (2Δ/π)(x tan x + log cos x). These expressions are taken as given; log is the natural logarithm.
-/

open Real

namespace AndersonModelInHartreeFockTheory

/-- For occupations (1 ± m)/2, the double-counting term −U n↑n↓ equals −U/4 + Um²/4. -/
theorem double_counting_term_at_symmetric_point (Us ms : ℝ) (hUs : 0 < Us) (hms : 0 < ms) :
    (-Us) * ((1 + ms) / 2) * ((1 - ms) / 2) = (-Us) / 4 + Us * ms ^ 2 / 4 := by
  ring

/-- The wrong gain minus twice the correct gain is G_w − 2G = −(2Δ/π) log cos x. -/
theorem wrong_gain_sub_twice_correct_gain (Ds x : ℝ) (hDs : 0 < Ds) (hx : 0 < x) :
    2 * Ds / π * (x * tan x + log (cos x)) - 2 * Ds / π * (x * tan x + 2 * log (cos x)) = (-2) * Ds / π * log (cos x) := by
  ring

end AndersonModelInHartreeFockTheory
